import Mathlib

/-!
# Phonon Coupling of a 1s Wannier Exciton

An electron of mass m1 and a hole of mass m2, from isotropic parabolic bands, form a Wannier exciton with 1s wavefunction proportional to exp(−r/a), where r is their separation and a the exciton radius. Their coordinates along one axis are xe and xh. A slowly varying phonon field of wavevector length q shifts the band edges without mixing the bands.

The form factors are 1/(1 + (pa/2)²)², with p = q·m2/(m1 + m2) for the electron and p = q·m1/(m1 + m2) for the hole. The exciton amplitude is the conduction-band coupling times the electron form factor minus the valence-band coupling times the hole form factor. For acoustic waves, s1 and s2 are the energy changes of the conduction and valence band edges per unit relative volume change. For Fröhlich waves, both couplings are C/q. The relative mass difference is d = (m2 − m1)/(m1 + m2).
-/

open Real

namespace PhononCouplingOfASWannier

/-- The electron coordinate is the centre-of-mass coordinate plus the hole's share of the total mass times the electron-hole separation xe − xh. -/
theorem electron_position_from_center_of_mass (m1 m2 xe xh : ℝ) (hm1 : 0 < m1) (hm2 : 0 < m2) (hxe : 0 < xe) (hxh : 0 < xh) :
    (m1 * xe + m2 * xh) / (m1 + m2) + m2 / (m1 + m2) * (xe - xh) = xe := by
  field_simp
  ring

/-- The hole coordinate is the centre-of-mass coordinate minus the electron's share of the total mass times the electron-hole separation xe − xh. -/
theorem hole_position_from_center_of_mass (m1 m2 xe xh : ℝ) (hm1 : 0 < m1) (hm2 : 0 < m2) (hxe : 0 < xe) (hxh : 0 < xh) :
    (m1 * xe + m2 * xh) / (m1 + m2) - m1 / (m1 + m2) * (xe - xh) = xh := by
  field_simp
  ring

/-- At zero wavevector, the electron and hole form factors add up to 2. -/
theorem form_factor_sum_at_zero_wavevector (a m1 m2 : ℝ) (ha : 0 < a) (hm1 : 0 < m1) (hm2 : 0 < m2)
    (hne : (1 + (0 * m2 / (m1 + m2) * a / 2) ^ 2) ^ 2 ≠ 0)
    (hne1 : (1 + (0 * m1 / (m1 + m2) * a / 2) ^ 2) ^ 2 ≠ 0) :
    1 / (1 + (0 * m2 / (m1 + m2) * a / 2) ^ 2) ^ 2 + 1 / (1 + (0 * m1 / (m1 + m2) * a / 2) ^ 2) ^ 2 = 2 := by
  ring

/-- At zero wavevector, the exciton amplitude per unit dilation amplitude is the conduction-band deformation potential minus the valence-band one. -/
theorem acoustic_coupling_at_zero_wavevector (a m1 m2 s1 s2 : ℝ) (ha : 0 < a) (hm1 : 0 < m1) (hm2 : 0 < m2) (hs1 : 0 < s1)
    (hs2 : 0 < s2) (hne : (1 + (0 * m2 / (m1 + m2) * a / 2) ^ 2) ^ 2 ≠ 0)
    (hne1 : (1 + (0 * m1 / (m1 + m2) * a / 2) ^ 2) ^ 2 ≠ 0) :
    s1 * (1 / (1 + (0 * m2 / (m1 + m2) * a / 2) ^ 2) ^ 2) - s2 * (1 / (1 + (0 * m1 / (m1 + m2) * a / 2) ^ 2) ^ 2) = s1 - s2 := by
  ring

/-- The Fröhlich amplitude of the exciton, divided by C, has the derivative −(qa²/2)/(1 + (qa/4)²)³ with respect to the relative mass difference d at equal masses. -/
theorem deriv_froehlich_amplitude_at_equal_masses (q a : ℝ) (hq : 0 < q) (ha : 0 < a) (hne : (1 + (q * (1 + 0) / 2 * a / 2) ^ 2) ^ 2 ≠ 0)
    (hne1 : (1 + (q * (1 - 0) / 2 * a / 2) ^ 2) ^ 2 ≠ 0) :
    deriv (fun d ↦ 1 / (1 + (q * (1 + d) / 2 * a / 2) ^ 2) ^ 2 - 1 / (1 + (q * (1 - d) / 2 * a / 2) ^ 2) ^ 2) 0 / q = (-q) * a ^ 2 / 2 * (1 / (1 + (q * a / 4) ^ 2) ^ 3) := by
  have hder : HasDerivAt (fun d ↦ 1 / (1 + (q * (1 + d) / 2 * a / 2) ^ 2) ^ 2 - 1 / (1 + (q * (1 - d) / 2 * a / 2) ^ 2) ^ 2) _ 0 :=
    ((hasDerivAt_const _ 1).fun_div (((((((((hasDerivAt_id' _).const_add 1).const_mul q).div_const 2).mul_const a).div_const 2).fun_pow 2).const_add 1).fun_pow 2) (by positivity)).fun_sub ((hasDerivAt_const _ 1).fun_div (((((((((hasDerivAt_id' _).const_sub 1).const_mul q).div_const 2).mul_const a).div_const 2).fun_pow 2).const_add 1).fun_pow 2) (by positivity))
  rw [hder.deriv]
  field_simp
  ring

end PhononCouplingOfASWannier
